import Mathlib

/-!
# Algebraic identities for the trough of the equal-coupling linear Jahn–Teller problem

An n-fold degenerate electronic level with real orbitals couples linearly to N = n(n+1)/2 − 1 harmonic modes, one for each independent real symmetric traceless matrix. All modes share the coupling constant Fs and force constant Ks. With the displacements collected in a traceless matrix Q, the potential is W = (Ks/2) Tr(Q²)·1 + Fs·Q. The minima of its lowest surface form a trough of dimension n − 1, at Q = −(Fs/Ks)P, where P = aaᵀ − (1/n)·1 and a is any real unit vector. P has the eigenvalue 1 − 1/n once and −1/n with multiplicity n − 1. The trough depth is E_JT = (n − 1)Fs²/(2nKs), and the gap to the upper surface there is Δ = Fs²/Ks. The theorems check algebraic relations among these expressions, treating n as a positive real number.
-/

open Real

namespace AlgebraicIdentitiesForTheTroughOf

/-- The squared eigenvalues of P, (1 − 1/n)² once and 1/n² taken n − 1 times, add up to (n − 1)/n, the value of Tr P². -/
theorem sum_of_squared_eigenvalues_of_traceless_projector (n : ℝ) (hn : 0 < n) :
    (1 - 1 / n) ^ 2 + (n - 1) / n ^ 2 = (n - 1) / n := by
  field_simp
  ring

/-- For positive Fs and Ks and n ≠ 1, the Jahn–Teller energy (n − 1)Fs²/(2nKs) multiplied by 2n/(n − 1) equals the gap Fs²/Ks. -/
theorem gap_is_multiple_of_jahn_teller_energy (Fs Ks n : ℝ) (hFs : 0 < Fs) (hKs : 0 < Ks) (hn : 0 < n) (hne : n - 1 ≠ 0) :
    2 * n / (n - 1) * (n - 1) * Fs ^ 2 / (2 * n * Ks) = Fs ^ 2 / Ks := by
  field_simp

/-- Subtracting the n − 1 directions along the trough from the n(n + 1)/2 − 1 vibrational coordinates leaves n(n − 1)/2. -/
theorem number_of_modes_transverse_to_trough (n : ℝ) (hn : 0 < n) :
    n * (n + 1) / 2 - 1 - (n - 1) = n * (n - 1) / 2 := by
  ring

end AlgebraicIdentitiesForTheTroughOf
